import Mathlib

/-!
# Interstitial holes in packings of equal spheres: the function separating two cages and the bcc volume per atom

A crystal is modelled by equal rigid spheres of radius Rr, with nearest neighbours touching. A hole is a local maximum of the distance to the nearest atom centre. Its nearest atoms lie on a sphere about it, and their convex hull is its cage.

To compare two cages, take the squared distance from the first hole minus its sphere's squared radius, and subtract the same expression for the second hole. Here this function is restricted to the line through both holes: z is the coordinate along that line, p and q are the positions of the first and second hole, and w and y are their respective sphere radii. All five are taken positive.

In the body-centred cubic (bcc) packing, atoms touch along the body diagonal, so the cube edge is 4·Rr/√3. Each cube holds two atoms.
-/

open Real

namespace InterstitialHolesInPackingsOfEqual

/-- Along the line through two holes, the function ((z − p)² − w²) − ((z − q)² − y²) has the derivative 2(q − p) with respect to z, independent of z and of the radii w and y. -/
theorem cage_separating_function_has_constant_slope (z y p q w : ℝ) (hz : 0 < z) (hy : 0 < y) (hp : 0 < p) (hq : 0 < q) (hw : 0 < w) :
    deriv (fun z ↦ (z - p) ^ 2 - w ^ 2 - ((z - q) ^ 2 - y ^ 2)) z = 2 * (q - p) := by
  have hder : HasDerivAt (fun z ↦ (z - p) ^ 2 - w ^ 2 - ((z - q) ^ 2 - y ^ 2)) _ z :=
    ((((hasDerivAt_id' _).sub_const p).fun_pow 2).sub_const (w ^ 2)).fun_sub ((((hasDerivAt_id' _).sub_const q).fun_pow 2).sub_const (y ^ 2))
  rw [hder.deriv]
  ring

/-- The bcc volume per atom, half the volume of a cube of edge 4·Rr/√3, equals 32·Rr³/(3√3). -/
theorem bcc_volume_per_atom_in_terms_of_radius (Rr : ℝ) (hRr : 0 < Rr) :
    (4 * Rr / √3) ^ 3 / 2 = 32 * Rr ^ 3 / (3 * √3) := by
  field_simp
  rw [Real.sq_sqrt (by positivity)]
  ring

end InterstitialHolesInPackingsOfEqual
